import Mathlib

/-!
# Work-function variance of a metal gate with few grains

A metal gate is covered by grains, each having the higher of two work functions with probability p. For independent grains, the variance of the gate's area-mean work function is the single-grain variance, proportional to p(1−p), times the sum of the squared area fractions. For N independent grains, k of them high, th is the real variable of ln⟨exp(th·(k−Np))⟩, whose th-derivative is N(g−p), with g = p·exp(th)/(1−p+p·exp(th)); brackets average over gates. nn is the number of grains in a gate that instead holds exactly nn·p high grains, placed at random. w1, w2, w3 are the areas of the grains in a three-grain gate. For a square gate on a parallel array of square grains, n is the gate side and u the gate's shift along one edge, both in units of the grain side.
-/

open Real

namespace WorkFunctionVarianceOfAMetal

/-- The function g = p·exp(th)/(1 − p + p·exp(th)) has derivative g(1 − g) with respect to th wherever its denominator is nonzero. -/
theorem deriv_g_eq_g_mul_one_sub_g (p th : ℝ) (hp : 0 < p) (hne : 1 - p + p * exp th ≠ 0) :
    deriv (fun th ↦ p * exp th / (1 - p + p * exp th)) th = p * exp th / (1 - p + p * exp th) * (1 - p * exp th / (1 - p + p * exp th)) := by
  have hder : HasDerivAt (fun th ↦ p * exp th / (1 - p + p * exp th)) _ th :=
    ((hasDerivAt_id' _).exp.const_mul p).fun_div (((hasDerivAt_id' _).exp.const_mul p).const_add (1 - p)) hne
  rw [hder.deriv]
  field_simp

/-- The factor p(1 − p) in the single-grain variance equals 1/4 − (p − 1/2)². -/
theorem single_grain_variance_factor_completed_square (p : ℝ) (hp : 0 < p) :
    p * (1 - p) = 1 / 4 - (p - 1 / 2) ^ 2 := by
  ring

/-- With exactly nn·p high grains among nn, the covariance of two different grains, written as p(nn·p − 1)/(nn − 1) − p², divided by p(1 − p) equals −1/(nn − 1), provided nn ≠ 1 and p(1 − p) ≠ 0. -/
theorem correlation_coefficient_at_fixed_high_grain_count (p nn : ℝ) (hp : 0 < p) (hnn : 0 < nn) (hne : p * (1 - p) ≠ 0) (hne1 : nn - 1 ≠ 0) :
    (p * (nn * p - 1) / (nn - 1) - p ^ 2) / (p * (1 - p)) = (-1) / (nn - 1) := by
  grind

/-- For three grains of areas w1, w2, w3, the sum of the squared area fractions equals 1/3 plus the sum of the squared deviations of these fractions from 1/3. -/
theorem three_grain_squared_area_fractions_eq_third_add_squared_deviations (w1 w2 w3 : ℝ) (hw1 : 0 < w1) (hw2 : 0 < w2) (hw3 : 0 < w3) :
    (w1 ^ 2 + w2 ^ 2 + w3 ^ 2) / (w1 + w2 + w3) ^ 2 = 1 / 3 + (w1 / (w1 + w2 + w3) - 1 / 3) ^ 2 + (w2 / (w1 + w2 + w3) - 1 / 3) ^ 2 + (w3 / (w1 + w2 + w3) - 1 / 3) ^ 2 := by
  field_simp
  ring

/-- For a gate side of length n cut into one strip of width u, n − 1 strips of width 1 and one strip of width 1 − u, the squared widths divided by n² sum to (n − 2u(1 − u))/n². -/
theorem shifted_gate_sum_of_squared_strip_fractions (u n : ℝ) (hu : 0 < u) (hn : 0 < n) :
    (u ^ 2 + (n - 1) + (1 - u) ^ 2) / n ^ 2 = (n - 2 * u * (1 - u)) / n ^ 2 := by
  ring

end WorkFunctionVarianceOfAMetal
